import Mathlib

/-!
# Back-gate coupling of the front threshold in a fully depleted silicon film

A one-dimensional silicon-on-insulator transistor has a fully depleted p-type film (thickness ts, permittivity es, charge density −qn) between charge-free oxides with ideal gates. Per area: film charge −Qs; interface sheet charges sf, sb (front, back); capacitances Co (front oxide), Cs = es/ts (film), Cb (buried oxide), Ct (interface traps, neutral at potential p0). Surface potentials are pf, pf2 (front) and pb, pbs, pb2 (back). Gate voltages are front, vg (front) and back, back0, vb (back), with flat-band voltages fbf, fbb. The threshold vts is the front-gate voltage holding pf at twice the Fermi potential. At depth u·ts the potential is pf(1−u) + pb·u − ds·u(1−u), with ds = qn·ts²/(2es). The front and back coupling equations are taken as given:

front = fbf + (1+Cs/Co)pf − (Cs/Co)pb + (Qs/2−sf)/Co,
back = fbb + (1+Cs/Cb)pb − (Cs/Cb)pf + (Qs/2−sb)/Cb.
-/

open Real

namespace BackGateCouplingOfTheFront

/-- At depth ts, the parabolic potential profile of the depleted film equals the back surface potential pb. -/
theorem potential_profile_at_back_interface (ts es qn pf pb : ℝ) (hts : 0 < ts) (hes : 0 < es) (hqn : 0 < qn) (hpf : 0 < pf)
    (hpb : 0 < pb) :
    pf * (1 - ts / ts) + pb * ts / ts - qn * ts ^ 2 / (2 * es) * (ts / ts) * (1 - ts / ts) = pb := by
  field_simp
  ring

/-- If the front-gate voltage obeys the front coupling equation, Gauss's law holds at the front interface: the displacement in the film, Cs(pf − pb) + Qs/2, minus that in the front oxide equals the sheet charge sf. -/
theorem front_coupling_satisfies_gauss_law (pf pb Co Cs Qs fbf sf front : ℝ) (hpf : 0 < pf) (hpb : 0 < pb) (hCo : 0 < Co)
    (hCs : 0 < Cs) (hQs : 0 < Qs)
    (efront : front = fbf + (1 + Cs / Co) * pf - Cs / Co * pb + (Qs / 2 - sf) / Co) :
    Cs * (pf - pb) + Qs / 2 - Co * (front - fbf - pf) = sf := by
  subst efront
  field_simp
  ring

/-- If the back-gate voltage obeys the back coupling equation, Gauss's law holds at the back interface: the displacement in the buried oxide minus that in the film, Cs(pf − pb) − Qs/2, equals the sheet charge sb. -/
theorem back_coupling_satisfies_gauss_law (pf pb Cb Cs Qs fbb sb back : ℝ) (hpf : 0 < pf) (hpb : 0 < pb) (hCb : 0 < Cb)
    (hCs : 0 < Cs) (hQs : 0 < Qs)
    (eback : back = fbb + (1 + Cs / Cb) * pb - Cs / Cb * pf + (Qs / 2 - sb) / Cb) :
    Cb * (pb - back + fbb) - (Cs * (pf - pb) - Qs / 2) = sb := by
  subst eback
  field_simp
  ring

/-- With no back sheet charge, the back surface potential pbs = (Cb(vb − fbb) + Cs·pf − Qs/2)/(Cs + Cb) solves the back coupling equation at back-gate voltage vb. -/
theorem back_surface_potential_solves_back_coupling (pf Cb Cs Qs vb fbb pbs : ℝ) (hpf : 0 < pf) (hCb : 0 < Cb) (hCs : 0 < Cs) (hQs : 0 < Qs)
    (epbs : pbs = (Cb * (vb - fbb) + Cs * pf - Qs / 2) / (Cs + Cb)) :
    fbb + (1 + Cs / Cb) * pbs - Cs / Cb * pf + (Qs / 2 - 0) / Cb = vb := by
  subst epbs
  field_simp
  ring

/-- With no sheet charges, inserting the back surface potential pbs into the front coupling equation gives the threshold vts = fbf + (1 + rs)pf + (Qs/(2Co))(1 + Cs/(Cs + Cb)) − rs(vb − fbb), where rs = Cs·Cb/(Co(Cs + Cb)) is the coupling ratio. -/
theorem threshold_with_depleted_back_surface (pf Co Cb Cs Qs vb fbf fbb rs pbs vts : ℝ) (hpf : 0 < pf) (hCo : 0 < Co) (hCb : 0 < Cb)
    (hCs : 0 < Cs) (hQs : 0 < Qs) (ers : rs = Cs * Cb / (Co * (Cs + Cb)))
    (epbs : pbs = (Cb * (vb - fbb) + Cs * pf - Qs / 2) / (Cs + Cb))
    (evts : vts = fbf + (1 + Cs / Co) * pf - Cs / Co * pbs + (Qs / 2 - 0) / Co) :
    vts = fbf + (1 + rs) * pf + Qs / (2 * Co) * (1 + Cs / (Cs + Cb)) - rs * (vb - fbb) := by
  subst evts epbs ers
  field_simp
  ring

/-- At fixed front surface potential and with no sheet charges, the derivative of the threshold with respect to the back-gate voltage vb is −rs, where rs = Cs·Cb/(Co(Cs + Cb)). -/
theorem threshold_slope_eq_neg_coupling_ratio (pf Co Cb Cs Qs vb fbf fbb rs : ℝ) (hpf : 0 < pf) (hCo : 0 < Co) (hCb : 0 < Cb)
    (hCs : 0 < Cs) (hQs : 0 < Qs) (ers : rs = Cs * Cb / (Co * (Cs + Cb))) :
    deriv (fun vb ↦ fbf + (1 + Cs / Co) * pf - Cs / Co * ((Cb * (vb - fbb) + Cs * pf - Qs / 2) / (Cs + Cb)) + (Qs / 2 - 0) / Co) vb = -rs := by
  subst ers
  have hder : HasDerivAt (fun vb ↦ fbf + (1 + Cs / Co) * pf - Cs / Co * ((Cb * (vb - fbb) + Cs * pf - Qs / 2) / (Cs + Cb)) + (Qs / 2 - 0) / Co) _ vb :=
    ((((((((hasDerivAt_id' _).sub_const fbb).const_mul Cb).add_const (Cs * pf)).sub_const (Qs / 2)).div_const (Cs + Cb)).const_mul (Cs / Co)).const_sub (fbf + (1 + Cs / Co) * pf)).add_const ((Qs / 2 - 0) / Co)
  rw [hder.deriv]
  field_simp

/-- With the back surface potential at zero, the potential profile in the film factorises as (1 − u)(pf − ds·u). -/
theorem profile_factorises_at_zero_back_potential (pf u ds : ℝ) (hpf : 0 < pf) (hu : 0 < u) (hds : 0 < ds) :
    pf * (1 - u) - ds * u * (1 - u) = (1 - u) * (pf - ds * u) := by
  ring

/-- Let back0 be the back-gate voltage that corresponds to positive surface potentials pf and pb with no back sheet charge. With both potentials held fixed, the sheet charge Cb(back0 − vb) satisfies the back coupling equation at back-gate voltage vb. -/
theorem back_sheet_charge_at_pinned_potential (pf pb Cb Cs Qs vb fbb back0 : ℝ) (hpf : 0 < pf) (hpb : 0 < pb) (hCb : 0 < Cb)
    (hCs : 0 < Cs) (hQs : 0 < Qs)
    (eback0 : back0 = fbb + (1 + Cs / Cb) * pb - Cs / Cb * pf + (Qs / 2 - 0) / Cb) :
    fbb + (1 + Cs / Cb) * pb - Cs / Cb * pf + (Qs / 2 - Cb * (back0 - vb)) / Cb = vb := by
  subst eback0
  field_simp
  ring

/-- With pf and sf fixed and a back trap charge −Ct(pb − p0), the derivative of the front-gate voltage with respect to pb, divided by that of the back-gate voltage, is −Cs·Cb/(Co(Cs + Cb + Ct)). -/
theorem threshold_slope_with_interface_traps (pf pb Co Cb Cs Qs Ct p0 fbf fbb sf : ℝ) (hpf : 0 < pf) (hpb : 0 < pb) (hCo : 0 < Co)
    (hCb : 0 < Cb) (hCs : 0 < Cs) (hQs : 0 < Qs) (hCt : 0 < Ct) (hp0 : 0 < p0)
    (hne : deriv (fun pb ↦ fbb + (1 + Cs / Cb) * pb - Cs / Cb * pf + (Qs / 2 - (-Ct) * (pb - p0)) / Cb) pb ≠ 0) :
    deriv (fun pb ↦ fbf + (1 + Cs / Co) * pf - Cs / Co * pb + (Qs / 2 - sf) / Co) pb / deriv (fun pb ↦ fbb + (1 + Cs / Cb) * pb - Cs / Cb * pf + (Qs / 2 - (-Ct) * (pb - p0)) / Cb) pb = (-Cs) * Cb / (Co * (Cs + Cb + Ct)) := by
  have hder1 : HasDerivAt (fun pb ↦ fbf + (1 + Cs / Co) * pf - Cs / Co * pb + (Qs / 2 - sf) / Co) _ pb :=
    (((hasDerivAt_id' _).const_mul (Cs / Co)).const_sub (fbf + (1 + Cs / Co) * pf)).add_const ((Qs / 2 - sf) / Co)
  have hder2 : HasDerivAt (fun pb ↦ fbb + (1 + Cs / Cb) * pb - Cs / Cb * pf + (Qs / 2 - (-Ct) * (pb - p0)) / Cb) _ pb :=
    ((((hasDerivAt_id' _).const_mul (1 + Cs / Cb)).const_add fbb).sub_const (Cs / Cb * pf)).fun_add (((((hasDerivAt_id' _).sub_const p0).const_mul (-Ct)).const_sub (Qs / 2)).div_const Cb)
  rw [hder1.deriv, hder2.deriv]
  field_simp
  ring

/-- Let Ss = 1/Co + 1/Cs + 1/Cb be the inverse series capacitance of the stack, and uf = vg − fbf − Qs/(2Co) and ub = vb − fbb − Qs/(2Cb) the effective gate potentials. The surface potentials pf2 and pb2 obtained by dividing uf − ub across the three capacitors in series satisfy the front coupling equation at front-gate voltage vg with no sheet charge. -/
theorem series_divider_potentials_solve_front_coupling (Co Cb Cs Qs vg vb fbf fbb Ss ub uf pb2 pf2 : ℝ) (hCo : 0 < Co) (hCb : 0 < Cb)
    (hCs : 0 < Cs) (hQs : 0 < Qs) (eSs : Ss = 1 / Co + 1 / Cs + 1 / Cb)
    (eub : ub = vb - fbb - Qs / (2 * Cb)) (euf : uf = vg - fbf - Qs / (2 * Co))
    (epb2 : pb2 = uf - (uf - ub) * (1 / Co + 1 / Cs) / Ss)
    (epf2 : pf2 = uf - (uf - ub) / (Co * Ss)) :
    fbf + (1 + Cs / Co) * pf2 - Cs / Co * pb2 + (Qs / 2 - 0) / Co = vg := by
  subst epf2 epb2 euf eub eSs
  field_simp
  ring

/-- The surface potentials pf2 and pb2 obtained by dividing the effective gate potential difference uf − ub across the three capacitors in series satisfy the back coupling equation at back-gate voltage vb with no sheet charge. -/
theorem series_divider_potentials_solve_back_coupling (Co Cb Cs Qs vg vb fbf fbb Ss ub uf pb2 pf2 : ℝ) (hCo : 0 < Co) (hCb : 0 < Cb)
    (hCs : 0 < Cs) (hQs : 0 < Qs) (eSs : Ss = 1 / Co + 1 / Cs + 1 / Cb)
    (eub : ub = vb - fbb - Qs / (2 * Cb)) (euf : uf = vg - fbf - Qs / (2 * Co))
    (epb2 : pb2 = uf - (uf - ub) * (1 / Co + 1 / Cs) / Ss)
    (epf2 : pf2 = uf - (uf - ub) / (Co * Ss)) :
    fbb + (1 + Cs / Cb) * pb2 - Cs / Cb * pf2 + (Qs / 2 - 0) / Cb = vb := by
  subst epf2 epb2 euf eub eSs
  field_simp
  ring

end BackGateCouplingOfTheFront
